import Mathlib

/-!
# Birefringence from spatial dispersion in a cubic crystal

Light with wave vector n·k₀·l (refractive index n, k₀ = ω/c, unit vector l referred to the cube axes) crosses a lossless cubic model crystal whose polarization ε₀u obeys ∂²uᵢ/∂t²+ω₀²uᵢ−v²∂²uᵢ/∂xᵢ² = Ω²Eᵢ. Below resonance, x0 = Ω²/(ω₀²−ω²) is the susceptibility without spatial dispersion. With g = (vk₀/Ω)² and y = g·n²·lᵢ², the relative dielectric tensor is diagonal: εᵢᵢ = 1+1/(1/x0+y).

For n > 1, define eta = g(n²−1) and mu by 1/(n²−1) = 1/x0+g·n²·mu. Maxwell's equations make mu a root of the characteristic polynomial

mu²−2S·mu+3P+eta·(P−S·mu+mu²−mu³),

where S = l₁²l₂²+l₂²l₃²+l₃²l₁² and P = l₁²l₂²l₃². To first order in g, the birefringence is proportional to √(S²−3P).

Ss and Ps are S and P formed from the components p1, p2, p3 of a vector along l, whose squared length is Ns.
-/

open Real

namespace BirefringenceFromSpatialDispersionInA

/-- Along [100], where S = P = 0, the characteristic polynomial equals mu²·(1 + eta·(1 − mu)) for positive mu and eta. -/
theorem characteristic_polynomial_factors_along_100 (mu eta : ℝ) (hmu : 0 < mu) (heta : 0 < eta) :
    mu ^ 2 + eta * (mu ^ 2 - mu ^ 3) = mu ^ 2 * (1 + eta * (1 - mu)) := by
  ring

/-- Along [111], where S = 1/3 and P = 1/27, the characteristic polynomial equals (mu − 1/3)²·(1 + eta·(1/3 − mu)) for positive mu and eta. -/
theorem characteristic_polynomial_factors_along_111 (mu eta : ℝ) (hmu : 0 < mu) (heta : 0 < eta) :
    mu ^ 2 - 2 * mu / 3 + 3 / 27 + eta * (1 / 27 - mu / 3 + mu ^ 2 - mu ^ 3) = (mu - 1 / 3) ^ 2 * (1 + eta * (1 / 3 - mu)) := by
  ring

/-- Along [110], where S = 1/4 and P = 0, the characteristic polynomial equals mu·(mu − 1/2)·(1 + eta·(1/2 − mu)) for positive mu and eta. -/
theorem characteristic_polynomial_factors_along_110 (mu eta : ℝ) (hmu : 0 < mu) (heta : 0 < eta) :
    mu ^ 2 - mu / 2 + eta * ((-mu) / 4 + mu ^ 2 - mu ^ 3) = mu * (mu - 1 / 2) * (1 + eta * (1 / 2 - mu)) := by
  ring

/-- For a direction vector with positive components, 2(Ss² − 3·Ps·Ns) equals the sum of the three squares p1⁴(p2² − p3²)², p2⁴(p3² − p1²)² and p3⁴(p1² − p2²)². For a unit vector, the left side is 2(S² − 3P), twice the quantity under the root in the first-order birefringence. -/
theorem birefringence_radicand_as_sum_of_squares (p1 p2 p3 Ns Ps Ss : ℝ) (hp1 : 0 < p1) (hp2 : 0 < p2) (hp3 : 0 < p3)
    (eNs : Ns = p1 ^ 2 + p2 ^ 2 + p3 ^ 2) (ePs : Ps = p1 ^ 2 * p2 ^ 2 * p3 ^ 2)
    (eSs : Ss = p1 ^ 2 * p2 ^ 2 + p2 ^ 2 * p3 ^ 2 + p3 ^ 2 * p1 ^ 2) :
    2 * (Ss ^ 2 - 3 * Ps * Ns) = p1 ^ 4 * (p2 ^ 2 - p3 ^ 2) ^ 2 + p2 ^ 4 * (p3 ^ 2 - p1 ^ 2) ^ 2 + p3 ^ 4 * (p1 ^ 2 - p2 ^ 2) ^ 2 := by
  subst eSs ePs eNs
  ring

/-- For positive x0, the derivative of the dielectric component εᵢᵢ = 1 + 1/(1/x0 + y) with respect to the spatial dispersion term y is −x0² at y = 0. -/
theorem dielectric_component_slope_at_zero_spatial_dispersion (x0 : ℝ) (hx0 : 0 < x0) (hne : 1 / x0 + 0 ≠ 0) :
    deriv (fun y ↦ 1 + 1 / (1 / x0 + y)) 0 = -x0 ^ 2 := by
  have hder : HasDerivAt (fun y ↦ 1 + 1 / (1 / x0 + y)) _ 0 :=
    ((hasDerivAt_const _ 1).fun_div ((hasDerivAt_id' _).const_add (1 / x0)) (by positivity)).const_add 1
  rw [hder.deriv]
  field_simp
  ring

end BirefringenceFromSpatialDispersionInA
